import Mathlib

/-!
# Straight blister in a compressed film: energy release rate and crack opening

A film of thickness hs under compressive stress sg is detached from an elastically identical substrate (plane-strain modulus Eb) over a strip of half-width b. The strip buckles as a clamped von Kármán plate in plane strain, loading two traction-free interface cracks under linear elastic fracture mechanics.

The buckling stress is sc; xi and xit denote crest height divided by hs; sgx is the film stress producing xi; s = sg/sc. Per unit length, M is the edge moment and ΔN the membrane force change on buckling. G is the energy release rate, G₀ = sg²·hs/(2·Eb), and t = hs·ΔN/(√12·M) is the load ratio. The angle ww divides the loads between opening and sliding: the opening stress intensity factor obeys K_I/K₀ = 4t(sin ww − t·cos ww)/(1 + 4t²), where K₀ = √(Eb·G₀). Cracks advance when K_I/K₀ exceeds kap.
-/

open Real

namespace StraightBlisterInACompressedFilm

/-- With the buckling stress sc = π²·Eb·hs²/(12b²), the membrane force change ΔN = π²·Eb·hs³·xi²/(16b²) equals (3/4)·xi²·sc·hs. -/
theorem membrane_force_change_in_terms_of_buckling_stress (b hs Eb xi sc : ℝ) (hb : 0 < b) (hhs : 0 < hs) (hEb : 0 < Eb) (hxi : 0 < xi)
    (esc : sc = π ^ 2 * Eb * hs ^ 2 / (12 * b ^ 2)) :
    π ^ 2 * Eb * hs ^ 3 * xi ^ 2 / (16 * b ^ 2) = 3 * xi ^ 2 * sc * hs / 4 := by
  subst esc
  ring

/-- For the blister energy U = −b·hs·(sg − sc)²/Eb, in which sc = π²·Eb·hs²/(12b²) varies with the half-width, the energy release rate −(1/2)·dU/db at fixed film stress equals G₀·(1 − sc/sg)(1 + 3·sc/sg). -/
theorem energy_release_rate_from_blister_energy (b hs Eb sg sc : ℝ) (hb : 0 < b) (hhs : 0 < hs) (hEb : 0 < Eb) (hsg : 0 < sg)
    (esc : sc = π ^ 2 * Eb * hs ^ 2 / (12 * b ^ 2)) :
    (-deriv (fun b ↦ (-b) * hs * (sg - π ^ 2 * Eb * hs ^ 2 / (12 * b ^ 2)) ^ 2 / Eb) b) / 2 = sg ^ 2 * hs / (2 * Eb) * (1 - sc / sg) * (1 + 3 * sc / sg) := by
  subst esc
  have hder : HasDerivAt (fun b ↦ (-b) * hs * (sg - π ^ 2 * Eb * hs ^ 2 / (12 * b ^ 2)) ^ 2 / Eb) _ b :=
    (((hasDerivAt_id' _).fun_neg.mul_const hs).fun_mul ((((hasDerivAt_const _ (π ^ 2 * Eb * hs ^ 2)).fun_div (((hasDerivAt_id' _).fun_pow 2).const_mul 12) (by positivity)).const_sub sg).fun_pow 2)).div_const Eb
  rw [hder.deriv]
  grind

/-- For the edge loads M = xi·sc·hs²/2 and ΔN = (3/4)·xi²·sc·hs, the sum of bending and stretching energies per unit area, 6M²/(Eb·hs³) + ΔN²/(2·Eb·hs), equals hs·(sgx − sc)(sgx + 3·sc)/(2·Eb), where sgx = sc·(1 + 3·xi²/4). -/
theorem energy_release_rate_from_edge_loads (b hs Eb xi sc sgx : ℝ) (hb : 0 < b) (hhs : 0 < hs) (hEb : 0 < Eb) (hxi : 0 < xi)
    (esc : sc = π ^ 2 * Eb * hs ^ 2 / (12 * b ^ 2)) (esgx : sgx = sc * (1 + 3 * xi ^ 2 / 4)) :
    6 * (xi * sc * hs ^ 2 / 2) ^ 2 / (Eb * hs ^ 3) + (3 * xi ^ 2 * sc * hs / 4) ^ 2 / (2 * Eb * hs) = hs * (sgx - sc) * (sgx + 3 * sc) / (2 * Eb) := by
  subst esgx esc
  field_simp
  ring

/-- The reduced energy release rate G/G₀ = (1 − 1/s)(1 + 3/s) equals 4/3 − 3(1/s − 1/3)². -/
theorem reduced_energy_release_rate_as_completed_square (s : ℝ) (hs : 0 < s) :
    (1 - 1 / s) * (1 + 3 / s) = 4 / 3 - 3 * (1 / s - 1 / 3) ^ 2 := by
  ring

/-- The reduced energy release rate G/G₀ = (1 − 1/s)(1 + 3/s) equals 1 + (2s − 3)/s². -/
theorem reduced_energy_release_rate_as_one_plus_excess (s : ℝ) (hs : 0 < s) :
    (1 - 1 / s) * (1 + 3 / s) = 1 + (2 * s - 3) / s ^ 2 := by
  field_simp
  ring

/-- For the reduced crest height xit = 4t/√3, the stress ratio 1 + 3·xit²/4 equals 1 + 4t². -/
theorem stress_ratio_in_terms_of_load_ratio (t xit : ℝ) (ht : 0 < t) (exit : xit = 4 * t / √3) :
    1 + 3 * xit ^ 2 / 4 = 1 + 4 * t ^ 2 := by
  subst exit
  field_simp
  rw [Real.sq_sqrt (by positivity)]
  ring

/-- The difference between the threshold kap and the reduced opening factor K_I/K₀, multiplied by 1 + 4t², equals the quadratic 4(kap + cos ww)·t² − 4t·sin ww + kap in the load ratio t. -/
theorem opening_threshold_gap_as_quadratic_in_load_ratio (t kap ww : ℝ) (ht : 0 < t) (hkap : 0 < kap) (hww : 0 < ww) :
    (kap - 4 * t * (sin ww - t * cos ww) / (1 + 4 * t ^ 2)) * (1 + 4 * t ^ 2) = 4 * (kap + cos ww) * t ^ 2 - 4 * t * sin ww + kap := by
  field_simp
  ring

end StraightBlisterInACompressedFilm
